import Mathlib

/-!
# Double-quantum spinning sidebands at short excitation: dependence on distance and spinning frequency

An isolated pair of like spin-½ nuclei at distance r, with dipolar coupling b ∝ r⁻³ (in angular-frequency units), spins at the magic angle with angular frequency ω_r. The back-to-back sequence excites double-quantum coherence for N rotor periods. Pulses are instantaneous and on resonance, the powder is isotropic, and shielding anisotropy, scalar coupling and relaxation are absent. The intensity W_k of sideband order k, relative to the initial polarisation, depends on a = 3√2 Nb/ω_r.

These small-a expansions are taken as given: W₁ ≈ (2a²/15)(1 − 4a²/21), the total intensity is E ≈ 2W₁, and the ratio R = W₃/W₁ obeys ln R ≈ constant + 4 ln a + 48a²/595.

In the theorems, x is a and w is Nb/ω_r, so a = 3√2 w. Since a ∝ r⁻³, the operator −3x d/dx is the derivative with respect to ln r.
-/

open Real

namespace DoubleQuantumSpinningSidebandsAtShort

/-- For x > 0, applying −3x d/dx to 4 ln x + 48x²/595, the short-excitation form of ln R without its constant, gives −12(1 + 24x²/595). This is d ln R/d ln r to that order. -/
theorem log_distance_derivative_of_truncated_log_sideband_ratio (x : ℝ) (hx : 0 < x) :
    (-3) * x * deriv (fun x ↦ 4 * log x + 48 * x ^ 2 / 595) x = (-12) * (1 + 24 * x ^ 2 / 595) := by
  have hder : HasDerivAt (fun x ↦ 4 * log x + 48 * x ^ 2 / 595) _ x :=
    (((hasDerivAt_id' _).log (by positivity)).const_mul 4).fun_add ((((hasDerivAt_id' _).fun_pow 2).const_mul 48).div_const 595)
  rw [hder.deriv]
  field_simp
  ring

/-- For w = Nb/ω_r > 0, the two-term total double-quantum intensity (4a²/15)(1 − 4a²/21) at a = 3√2 w equals (24/5)w²(1 − (24/7)w²). -/
theorem two_term_total_intensity_in_coupling_to_spinning_ratio (w : ℝ) (hw : 0 < w) :
    4 * (3 * √2 * w) ^ 2 / 15 * (1 - 4 * (3 * √2 * w) ^ 2 / 21) = 24 / 5 * w ^ 2 * (1 - 24 / 7 * w ^ 2) := by
  field_simp
  rw [Real.sq_sqrt (by positivity)]
  ring

end DoubleQuantumSpinningSidebandsAtShort
